import Mathlib

/-!
# Growth per time of a TiN cycle as a function of the NH₃ dose

A model TiN cycle consists of an NH₃ dose of length t and other steps of fixed total time t₀ > 0. Every dose starts on the same surface of equivalent sites. Each unreacted site reacts irreversibly at the constant rate 1/Tₛ and adds the same amount of film; all sites together add the thickness g.

In the theorems, x = t/Tₛ is the reduced dose time and a = t₀/Tₛ the reduced time of the other steps. The coverage (reacted fraction of sites) is θ = 1 − exp(−x). The growth per time is (g/Tₛ)·f(x), with f(x) = (1 − exp(−x))/(x + a). Write h(x) = 1 + x + a − exp(x). The dose maximising f solves h(x) = 0 and is expressed through Lambert's function, which inverts w·exp(w); here w is a real variable.
-/

open Real

namespace GrowthPerTimeOfATin

/-- For x > 0, the coverage θ = 1 − exp(−x) satisfies dθ/dx = 1 − θ: its rate of change with the reduced dose time equals the unreacted fraction of sites. -/
theorem coverage_satisfies_rate_equation (x : ℝ) (hx : 0 < x) :
    deriv (fun x ↦ 1 - exp (-x)) x = 1 - (1 - exp (-x)) := by
  have hder : HasDerivAt (fun x ↦ 1 - exp (-x)) _ x :=
    (hasDerivAt_id' _).fun_neg.exp.const_sub 1
  rw [hder.deriv]
  ring

/-- For x > 0 and a > 0, the derivative of the reduced growth per time f with respect to the reduced dose time x is exp(−x)·h(x)/(x + a)², where h(x) = 1 + x + a − exp(x). -/
theorem deriv_reduced_growth_per_time (x a : ℝ) (hx : 0 < x) (ha : 0 < a) :
    deriv (fun x ↦ (1 - exp (-x)) / (x + a)) x = exp (-x) * (1 + x + a - exp x) / (x + a) ^ 2 := by
  have hder : HasDerivAt (fun x ↦ (1 - exp (-x)) / (x + a)) _ x :=
    ((hasDerivAt_id' _).fun_neg.exp.const_sub 1).fun_div ((hasDerivAt_id' _).add_const a) (by positivity)
  rw [hder.deriv]
  simp only [Real.exp_add, Real.exp_sub, Real.exp_neg]
  field_simp
  ring

/-- For x > 0 and a > 0, the factor h(x) = 1 + x + a − exp(x) in the slope of the growth per time has the derivative 1 − exp(x) with respect to x. -/
theorem deriv_sign_factor_of_growth_per_time_slope (x a : ℝ) (hx : 0 < x) (ha : 0 < a) :
    deriv (fun x ↦ 1 + x + a - exp x) x = 1 - exp x := by
  have hder : HasDerivAt (fun x ↦ 1 + x + a - exp x) _ x :=
    (((hasDerivAt_id' _).const_add 1).add_const a).fun_sub (hasDerivAt_id' _).exp
  rw [hder.deriv]
  ring

/-- For every real w, the function w·exp(w), which Lambert's function inverts, has the derivative (1 + w)·exp(w). -/
theorem deriv_mul_exp_self (w : ℝ) :
    deriv (fun w ↦ w * exp w) w = (1 + w) * exp w := by
  have hder : HasDerivAt (fun w ↦ w * exp w) _ w :=
    (hasDerivAt_id' _).fun_mul (hasDerivAt_id' _).exp
  rw [hder.deriv]
  ring

end GrowthPerTimeOfATin
